import Mathlib

/-!
# Crystal growth steps from a row of screw dislocations

A crystal surface grows from dilute, ideal adatoms by the advance of steps. The step free energy per length, bs, is the same for all step directions. ar is the surface area per atom in a layer one step high, dm the chemical potential per atom of the adatoms relative to equilibrium with a straight step, and r the radius of a circular island one step high.

Two sources a and b send steps towards each other at speed spd, with step spacings la and lb. The steps annihilate in pairs along a meeting line, which moves towards b at velocity w.

A straight, evenly spaced row has n screw dislocations of the same sign. u is the distance between neighbours divided by 2π times the critical island radius. The activity of the row, its rate of step emission relative to a single dislocation, is modelled as n/(1 + (n − 1)u).
-/

open Real

namespace CrystalGrowthStepsFromARow

/-- The free energy of formation of a circular island, 2πr·bs − πr²·dm/ar, has zero derivative with respect to the radius r at r = bs·ar/dm. -/
theorem island_free_energy_stationary_at_critical_radius (bs ar dm : ℝ) (hbs : 0 < bs) (har : 0 < ar) (hdm : 0 < dm) :
    deriv (fun r ↦ 2 * π * r * bs - π * r ^ 2 * dm / ar) (bs * ar / dm) = 0 := by
  have hder : HasDerivAt (fun r ↦ 2 * π * r * bs - π * r ^ 2 * dm / ar) _ (bs * ar / dm) :=
    (((hasDerivAt_id' _).const_mul (2 * π)).mul_const bs).fun_sub (((((hasDerivAt_id' _).fun_pow 2).const_mul π).mul_const dm).div_const ar)
  rw [hder.deriv]
  grind

/-- For a circular island of radius r, the derivative of the step free energy with respect to r, divided by that of the number of atoms, is bs·ar/r. -/
theorem step_free_energy_per_added_atom (r bs ar : ℝ) (hr : 0 < r) (hbs : 0 < bs) (har : 0 < ar)
    (hne : deriv (fun r ↦ π * r ^ 2 / ar) r ≠ 0) :
    deriv (fun r ↦ 2 * π * r * bs) r / deriv (fun r ↦ π * r ^ 2 / ar) r = bs * ar / r := by
  have hder1 : HasDerivAt (fun r ↦ 2 * π * r * bs) _ r :=
    ((hasDerivAt_id' _).const_mul (2 * π)).mul_const bs
  have hder2 : HasDerivAt (fun r ↦ π * r ^ 2 / ar) _ r :=
    (((hasDerivAt_id' _).fun_pow 2).const_mul π).div_const ar
  rw [hder1.deriv, hder2.deriv]
  field_simp
  ring

/-- If the meeting line moves towards source b at w = spd·(lb − la)/(la + lb), steps from both sources arrive at it at the same rate. -/
theorem meeting_line_velocity_balances_step_arrivals (spd la lb w : ℝ) (hspd : 0 < spd) (hla : 0 < la) (hlb : 0 < lb)
    (ew : w = spd * (lb - la) / (la + lb)) :
    (spd - w) / la = (spd + w) / lb := by
  subst ew
  field_simp
  ring

/-- Extending the row from n to n + 1 dislocations at the same neighbour distance changes the modelled activity by (1 − u)/((1 + nu)(1 + (n − 1)u)). -/
theorem activity_change_on_adding_one_dislocation (n u : ℝ) (hn : 0 < n) (hu : 0 < u) (hne : 1 + (n - 1) * u ≠ 0)
    (hne1 : (1 + n * u) * (1 + (n - 1) * u) ≠ 0) :
    (n + 1) / (1 + n * u) - n / (1 + (n - 1) * u) = (1 - u) / ((1 + n * u) * (1 + (n - 1) * u)) := by
  grind

end CrystalGrowthStepsFromARow
